import Mathlib

/-!
# Simplified string method: spline offset in a test problem and steepest descent of a thin-film magnet

The simplified string method advances images along a flow and redistributes them along a spline. In a planar test problem, the path is a quartic graph with fourth derivative Q, and images have horizontal spacing h1. An exact step Δt multiplies their common offset from the path by q = exp(−C⊥Δt), with transverse decay rate C⊥, and shifts them horizontally; xi is the fractional part of shift/h1. Cubic-spline redistribution then subtracts Rq = Q·h1⁴·xi²(1−xi)²/24.

The second model is a uniformly magnetised thin-film ellipsoid with volume Ω and demagnetising factors obeying (Dz−Dx)/(Dy−Dx) = 5. Its magnetisation Mₛ has azimuth x from the easy axis and elevation th above the film plane; et = Hz/(Mₛ(Dy−Dx)) is the reduced field along the film normal. In units of μ₀Mₛ²(Dy−Dx)Ω, the energy is V = cos²(th)·sin²(x)/2 + 5·sin²(th)/2 − et·sin(th). Steepest descent uses the sphere's metric d(th)² + cos²(th)·dx².
-/

open Real

namespace SimplifiedStringMethodSplineOffsetIn

/-- For q ≠ 1, one cycle β ↦ q·β − Rq takes the offset β = −Rq/(1−q) to −Q·h1⁴·xi²(1−xi)²/(24(1−q)), which is the same offset. -/
theorem stationary_offset_reproduced_by_cycle (h1 Q q xi Rq : ℝ) (hh1 : 0 < h1) (hQ : 0 < Q) (hq : 0 < q) (hxi : 0 < xi)
    (hne : 1 - q ≠ 0) (hne1 : 24 * (1 - q) ≠ 0)
    (eRq : Rq = Q * h1 ^ 4 * xi ^ 2 * (1 - xi) ^ 2 / 24) :
    q * ((-Rq) / (1 - q)) - Rq = (-Q) * h1 ^ 4 * xi ^ 2 * (1 - xi) ^ 2 / (24 * (1 - q)) := by
  subst eRq
  field_simp
  ring

/-- At xi = 1/2, midway between two knots, the spline error Q·h1⁴·xi²(1−xi)²/24 equals Q·h1⁴/384. -/
theorem spline_error_at_interval_midpoint (h1 Q : ℝ) (hh1 : 0 < h1) (hQ : 0 < Q) :
    Q * h1 ^ 4 * (1 / 2) ^ 2 * (1 - 1 / 2) ^ 2 / 24 = Q * h1 ^ 4 / 384 := by
  ring

/-- For positive x, th and et with cos(th) ≠ 0, the steepest-descent velocity of the azimuth, −(∂V/∂x)/cos²(th), equals −sin(x)·cos(x). -/
theorem azimuthal_steepest_descent_velocity (x th et : ℝ) (hx : 0 < x) (hth : 0 < th) (het : 0 < et) (hne : (cos th) ^ 2 ≠ 0) :
    (-deriv (fun x ↦ (cos th) ^ 2 * (sin x) ^ 2 / 2 + 5 * (sin th) ^ 2 / 2 - et * sin th) x) / (cos th) ^ 2 = (-sin x) * cos x := by
  have hder : HasDerivAt (fun x ↦ (cos th) ^ 2 * (sin x) ^ 2 / 2 + 5 * (sin th) ^ 2 / 2 - et * sin th) _ x :=
    (((((hasDerivAt_id' _).sin.fun_pow 2).const_mul ((cos th) ^ 2)).div_const 2).add_const (5 * (sin th) ^ 2 / 2)).sub_const (et * sin th)
  rw [hder.deriv]
  grind

/-- For positive x, th and et, the steepest-descent velocity of the elevation, −∂V/∂th, equals et·cos(th) − (5 − sin²(x))·sin(th)·cos(th). -/
theorem elevation_steepest_descent_velocity (x th et : ℝ) (hx : 0 < x) (hth : 0 < th) (het : 0 < et) :
    -deriv (fun th ↦ (cos th) ^ 2 * (sin x) ^ 2 / 2 + 5 * (sin th) ^ 2 / 2 - et * sin th) th = et * cos th - (5 - (sin x) ^ 2) * sin th * cos th := by
  have hder : HasDerivAt (fun th ↦ (cos th) ^ 2 * (sin x) ^ 2 / 2 + 5 * (sin th) ^ 2 / 2 - et * sin th) _ th :=
    (((((hasDerivAt_id' _).cos.fun_pow 2).mul_const ((sin x) ^ 2)).div_const 2).fun_add ((((hasDerivAt_id' _).sin.fun_pow 2).const_mul 5).div_const 2)).fun_sub ((hasDerivAt_id' _).sin.const_mul et)
  rw [hder.deriv]
  ring

end SimplifiedStringMethodSplineOffsetIn
